import Mathlib

/-!
# Shape of a field plate for a constant lateral field

A fully depleted n-type film carries the donor sheet charge Q = q·nₛ > 0. A dielectric of absolute permittivity ed separates it from a metal plate. The target film potential is Ef·x, where Ef is the magnitude of the lateral field and x runs towards the drain from the point of zero (source) potential; y is the height above the film.

With no flux entering the buried insulator, the dielectric potential is taken as ψ(x, y) = Ef·(x − y/sl), where sl = ed·Ef/Q is the plate slope. The plate is at potential zero or −Bs, with Bs > 0.

With a substrate at zero potential below a buried insulator of thickness tb and permittivity εb, flux balance in the gradual limit gives the dielectric thickness t(x) = sl·x/(1 − x/xs) for a plate at zero potential. At xs = Q·tb/(εb·Ef) the substrate takes the whole donor flux.
-/

open Real

namespace ShapeOfAFieldPlateFor

/-- The potential ψ is zero on the straight plate y = ed·Ef·x/Q. -/
theorem potential_vanishes_on_straight_plate (x Ef Q ed : ℝ) (hx : 0 < x) (hEf : 0 < Ef) (hQ : 0 < Q) (hed : 0 < ed) :
    Ef * (x - ed * Ef * x / Q * Q / (ed * Ef)) = 0 := by
  field_simp
  ring

/-- The upward flux density −ed·∂ψ/∂y in the dielectric equals the donor sheet charge Q. -/
theorem upward_flux_density_equals_donor_sheet_charge (x y Ef Q ed : ℝ) (hx : 0 < x) (hy : 0 < y) (hEf : 0 < Ef) (hQ : 0 < Q) (hed : 0 < ed) :
    (-ed) * deriv (fun y ↦ Ef * (x - y * Q / (ed * Ef))) y = Q := by
  have hder : HasDerivAt (fun y ↦ Ef * (x - y * Q / (ed * Ef))) _ y :=
    ((((hasDerivAt_id' _).mul_const Q).div_const (ed * Ef)).const_sub x).const_mul Ef
  rw [hder.deriv]
  field_simp

/-- On the straight plate raised by the uniform extra thickness ed·Bs/Q, that is at y = ed·Ef·x/Q + ed·Bs/Q, the potential ψ equals −Bs. -/
theorem potential_on_raised_plate_equals_negative_bias (x Ef Q ed Bs : ℝ) (hx : 0 < x) (hEf : 0 < Ef) (hQ : 0 < Q) (hed : 0 < ed) (hBs : 0 < Bs) :
    Ef * (x - (ed * Ef * x / Q + ed * Bs / Q) * Q / (ed * Ef)) = -Bs := by
  field_simp
  ring

/-- The thickness profile t(x) = sl·x/(1 − x/xs) for a conducting substrate has the local slope dt/dx = sl/(1 − x/xs)² at every positive x other than xs. -/
theorem local_plate_slope_with_conducting_substrate (x sl xs : ℝ) (hx : 0 < x) (hsl : 0 < sl) (hxs : 0 < xs) (hne : 1 - x / xs ≠ 0)
    (hne1 : (1 - x / xs) ^ 2 ≠ 0) :
    deriv (fun x ↦ sl * x / (1 - x / xs)) x = sl / (1 - x / xs) ^ 2 := by
  have hder : HasDerivAt (fun x ↦ sl * x / (1 - x / xs)) _ x :=
    ((hasDerivAt_id' _).const_mul sl).fun_div (((hasDerivAt_id' _).div_const xs).const_sub 1) hne
  rw [hder.deriv]
  ring

end ShapeOfAFieldPlateFor
